import Mathlib

/-!
# Screening of random donors by a two-dimensional electron gas: scales of a one-mode model

A two-dimensional electron gas in a perpendicular magnetic field lies a distance z from a plane of randomly and independently placed ionised donors of mean areal density ns. A partly filled Landau level is assumed to screen perfectly. Donor fluctuations of wave number k then enter the electron density variance with weight k·exp(−2kz), giving δn² = ns/(8πz²). A one-mode model replaces this randomness by one cosine density wave with wave number q = 1/(2z) and amplitude a, where a² = 2δn². Lengths are scaled by 1/q and densities by a. For a small gap between levels, incompressible strips follow contours of the perfectly screening density. For comparison with the single wave, take the pattern cos qX + cos qY, with X and Y coordinates in the plane; y denotes the scaled coordinate qY.
-/

open Real

namespace ScreeningOfRandomDonorsByA

/-- The weight k·exp(−2kz) in the electron density variance has zero derivative with respect to k at k = 1/(2z), for a donor distance z > 0. -/
theorem variance_weight_stationary_at_inverse_twice_spacer (z : ℝ) (hz : 0 < z) :
    deriv (fun k ↦ k * exp ((-2) * k * z)) (1 / (2 * z)) = 0 := by
  have hder : HasDerivAt (fun k ↦ k * exp ((-2) * k * z)) _ (1 / (2 * z)) :=
    (hasDerivAt_id' _).fun_mul (((hasDerivAt_id' _).const_mul (-2)).mul_const z).exp
  rw [hder.deriv]
  field_simp
  ring

/-- With q = 1/(2z) and a² = 2·ns/(8πz²), the scaled strength ns·q²/a² of the donor fluctuation spectrum equals π for all positive z and ns. -/
theorem scaled_donor_spectrum_eq_pi (z ns : ℝ) (hz : 0 < z) (hns : 0 < ns) :
    ns * (1 / (2 * z)) ^ 2 / (2 * ns / (8 * π * z ^ 2)) = π := by
  field_simp
  ring

/-- The pattern cos qX + cos qY vanishes on the line qX + qY = π, whose points have qY = y and qX = π − y. -/
theorem two_cosine_pattern_vanishes_on_diagonal_line (y : ℝ) :
    cos y + cos (π - y) = 0 := by
  norm_num

end ScreeningOfRandomDonorsByA
